import Mathlib

/-!
# Mode partition noise of a laser with three modes

A laser emits constant total power, but the shares of its three longitudinal modes fluctuate. The mean shares are p, q and s, which add to one. Dispersion in a fibre delays mode i by τᵢ. For an alternating bit pattern at bit rate B, the received amplitude relative to its undispersed value is X = a₁·f1 + a₂·f2 + a₃·f3, where aᵢ are the fluctuating shares and f1, f2, f3 are the factors cos(πBτᵢ), taken as positive here. The averages of these factors and of their squares, weighted with the mean shares, are fm and fsq. The partition coefficient k sets the covariance of two different shares to −k² times the product of their means; the variance of a share with mean p is then k²·p·(1 − p), and likewise for q and s.
-/

open Real

namespace ModePartitionNoiseOfALaser

/-- The variances and covariances of the three mode shares, weighted with the factors f1, f2 and f3, add up to an amplitude variance of k²·(fsq − fm²). -/
theorem amplitude_variance_from_share_covariances (k p q f1 f2 f3 s fm fsq : ℝ) (hk : 0 < k) (hp : 0 < p) (hq : 0 < q) (hf1 : 0 < f1)
    (hf2 : 0 < f2) (hf3 : 0 < f3) (es : s = 1 - p - q) (efm : fm = p * f1 + q * f2 + s * f3)
    (efsq : fsq = p * f1 ^ 2 + q * f2 ^ 2 + s * f3 ^ 2) :
    k ^ 2 * (p * (1 - p) * f1 ^ 2 + q * (1 - q) * f2 ^ 2 + s * (1 - s) * f3 ^ 2 - 2 * p * q * f1 * f2 - 2 * p * s * f1 * f3 - 2 * q * s * f2 * f3) = k ^ 2 * (fsq - fm ^ 2) := by
  subst efsq efm es
  ring

/-- Let the laser put all its power into a single mode with probability k², chosen with the mean shares as probabilities, and otherwise emit the mean split. The mean square of the amplitude minus the square of its mean is then k²·(fsq − fm²). -/
theorem amplitude_variance_from_random_single_mode_emission (k p q f1 f2 f3 s fm fsq : ℝ) (hk : 0 < k) (hp : 0 < p) (hq : 0 < q) (hf1 : 0 < f1)
    (hf2 : 0 < f2) (hf3 : 0 < f3) (es : s = 1 - p - q) (efm : fm = p * f1 + q * f2 + s * f3)
    (efsq : fsq = p * f1 ^ 2 + q * f2 ^ 2 + s * f3 ^ 2) :
    k ^ 2 * fsq + (1 - k ^ 2) * fm ^ 2 - fm ^ 2 = k ^ 2 * (fsq - fm ^ 2) := by
  subst efsq efm es
  ring

end ModePartitionNoiseOfALaser
